import Mathlib

/-!
# Weak-drift electromigration on a terrace between opaque steps

Adatoms on a surface with straight, parallel steps are pushed in the step-down direction by a constant force f. There is no deposition or desorption, the steps are opaque, and attachment is equally fast from both sides. A terrace of width l extends from x = 0 to x = l, with x increasing step-down. D is the diffusion coefficient, ceq the adatom density in equilibrium with a step, d = D/k the attachment length with attachment coefficient k, and xi = k_BT/f.

For weak drift (l ≪ xi), the adatom density to first order in 1/xi is c(x) = ceq·[1 + 2d(x − l/2)/(xi(l + 2d))], and Jw = D·ceq·l/(xi(l + 2d)) is the flux along x. In a uniform step train with terrace width L, the weak-drift growth rate of a small disturbance depends on d through the factor d/(L + 2d)².
-/

open Real

namespace WeakDriftElectromigrationOnATerrace

/-- For the weak-drift density profile, the flux k·[ceq − c(0)] released by the step at the left edge of the terrace equals Jw. -/
theorem release_flux_at_left_edge_eq_weak_drift_flux (l d xi D ceq Jw : ℝ) (hl : 0 < l) (hd : 0 < d) (hxi : 0 < xi) (hD : 0 < D)
    (hceq : 0 < ceq) (eJw : Jw = D * ceq * l / (xi * (l + 2 * d))) :
    D / d * (ceq - ceq * (1 + 2 * d * (0 - l / 2) / (xi * (l + 2 * d)))) = Jw := by
  subst eJw
  field_simp
  ring

/-- For the weak-drift density profile, the flux k·[c(l) − ceq] taken up by the step at the right edge of the terrace equals Jw. -/
theorem uptake_flux_at_right_edge_eq_weak_drift_flux (l d xi D ceq Jw : ℝ) (hl : 0 < l) (hd : 0 < d) (hxi : 0 < xi) (hD : 0 < D)
    (hceq : 0 < ceq) (eJw : Jw = D * ceq * l / (xi * (l + 2 * d))) :
    D / d * (ceq * (1 + 2 * d * (l - l / 2) / (xi * (l + 2 * d))) - ceq) = Jw := by
  subst eJw
  field_simp
  ring

/-- The diffusion flux of the weak-drift density profile and the drift flux taken at the equilibrium density, D·ceq/xi, add up to Jw at every x > 0. -/
theorem diffusion_plus_drift_flux_eq_weak_drift_flux (x l d xi D ceq Jw : ℝ) (hx : 0 < x) (hl : 0 < l) (hd : 0 < d) (hxi : 0 < xi)
    (hD : 0 < D) (hceq : 0 < ceq) (eJw : Jw = D * ceq * l / (xi * (l + 2 * d))) :
    (-D) * deriv (fun x ↦ ceq * (1 + 2 * d * (x - l / 2) / (xi * (l + 2 * d)))) x + D * ceq / xi = Jw := by
  subst eJw
  have hder : HasDerivAt (fun x ↦ ceq * (1 + 2 * d * (x - l / 2) / (xi * (l + 2 * d)))) _ x :=
    (((((hasDerivAt_id' _).sub_const (l / 2)).const_mul (2 * d)).div_const (xi * (l + 2 * d))).const_add 1).const_mul ceq
  rw [hder.deriv]
  field_simp
  ring

/-- The derivative of the growth-rate factor d/(L + 2d)² with respect to the attachment length d, at fixed terrace width L, is (L − 2d)/(L + 2d)³. -/
theorem deriv_growth_rate_factor_wrt_attachment_length (L d : ℝ) (hL : 0 < L) (hd : 0 < d) :
    deriv (fun d ↦ d / (L + 2 * d) ^ 2) d = (L - 2 * d) / (L + 2 * d) ^ 3 := by
  have hder : HasDerivAt (fun d ↦ d / (L + 2 * d) ^ 2) _ d :=
    (hasDerivAt_id' _).fun_div ((((hasDerivAt_id' _).const_mul 2).const_add L).fun_pow 2) (by positivity)
  rw [hder.deriv]
  field_simp
  ring

end WeakDriftElectromigrationOnATerrace
